import Mathlib

/-!
# Cation mobilities and concentration-cell EMF in a molten salt mixture AX–BX

A melt of AX and BX contains the ions A⁺, B⁺ and X⁻, at uniform temperature and pressure. cA and cB are the cation concentrations, and cA + cB is that of X⁻. vA, vB, vX are the ion velocities and gA, gB, gX the gradients of the electrochemical potentials; g is the gradient of the chemical potential of AX. y is the mole fraction of BX, bA and bB are the cation mobilities relative to X⁻, bbar is their mole-fraction average, and tB is the transport number of B⁺ relative to X⁻.

Near the composition xs of equal mobilities, u is the mole fraction of BX minus xs. Divided by their common value at xs, the mobilities of A⁺ and B⁺ are modelled as 1 − ps·u and 1 − qs·u. Further, ss = ps − qs and ms = ps − ss·xs.
-/

open Real

namespace CationMobilitiesAndConcentrationCellEmf

/-- In an electroneutral melt, the current density divided by the Faraday constant equals the sum of the two cation fluxes relative to the anion. -/
theorem current_eq_sum_of_cation_fluxes_relative_to_anion (cA cB vA vB vX : ℝ) (hcA : 0 < cA) (hcB : 0 < cB) :
    cA * vA + cB * vB - (cA + cB) * vX = cA * (vA - vX) + cB * (vB - vX) := by
  ring

/-- With gX given by the Gibbs–Duhem equation, the sum of flux times electrochemical potential gradient over all three ions equals the sum over the two cations alone, with their fluxes taken relative to the anion. -/
theorem dissipation_sum_eq_cation_terms_relative_to_anion (cA cB vA vB vX gA gB gX : ℝ) (hcA : 0 < cA) (hcB : 0 < cB)
    (egX : gX = (-(cA * gA + cB * gB)) / (cA + cB)) :
    cA * vA * gA + cB * vB * gB + (cA + cB) * vX * gX = cA * (vA - vX) * gA + cB * (vB - vX) * gB := by
  subst egX
  field_simp
  ring

/-- If the chemical potential gradient of BX is −((1 − y)/y)·g, as the Gibbs–Duhem equation requires, then tB times the gradient of AX minus that of BX equals (tB/y)·g. -/
theorem transport_number_times_salt_potential_gradient_difference (bA bB g y bbar tB : ℝ) (hbA : 0 < bA) (hbB : 0 < bB) (hy : 0 < y) (hne : bbar ≠ 0)
    (ebbar : bbar = (1 - y) * bA + y * bB) (etB : tB = y * bB / bbar) :
    tB * (g + (1 - y) / y * g) = tB / y * g := by
  subst etB ebbar
  field_simp
  ring

/-- If both cations have the same mobility bA, the transport number of B⁺ divided by the mole fraction of BX is 1. -/
theorem transport_number_over_mole_fraction_eq_one_of_equal_mobilities (bA y : ℝ) (hbA : 0 < bA) (hy : 0 < y) (hne : (1 - y) * bA + y * bA ≠ 0) :
    y * bA / ((1 - y) * bA + y * bA) / y = 1 := by
  field_simp
  ring

/-- For the linear mobility model, the mean cation mobility divided by its value at xs is 1 − ms·u + ss·u², with ms and ss written out in ps, qs and xs. -/
theorem mean_mobility_near_crossover_for_linear_mobilities (ps qs xs u : ℝ) (hps : 0 < ps) (hqs : 0 < qs) (hxs : 0 < xs) (hu : 0 < u) :
    (1 - xs - u) * (1 - ps * u) + (xs + u) * (1 - qs * u) = 1 - (ps - (ps - qs) * xs) * u + (ps - qs) * u ^ 2 := by
  ring

/-- For ideally mixing salts and electrodes reversible to A⁺, −ss·u/(1 − ms·u + ss·u²) is the contribution of unequal mobilities to the derivative of the EMF with respect to u, in units of RT/F, when the electrode at u is measured against one at a fixed composition. The slope of this contribution in u at u = 0 is −ss. -/
theorem slope_of_ideal_mixing_mobility_term_at_crossover (ss ms : ℝ) (hss : 0 < ss) (hms : 0 < ms) (hne : 1 - ms * 0 + ss * 0 ^ 2 ≠ 0) :
    deriv (fun u ↦ (-ss) * u / (1 - ms * u + ss * u ^ 2)) 0 = -ss := by
  have hder : HasDerivAt (fun u ↦ (-ss) * u / (1 - ms * u + ss * u ^ 2)) _ 0 :=
    ((hasDerivAt_id' _).const_mul (-ss)).fun_div ((((hasDerivAt_id' _).const_mul ms).const_sub 1).fun_add (((hasDerivAt_id' _).fun_pow 2).const_mul ss)) (by positivity)
  rw [hder.deriv]
  ring

end CationMobilitiesAndConcentrationCellEmf
